import Mathlib

/-!
# Random-walk estimation of capacitance: second moments of the score

In a uniform dielectric of permittivity ε, a capacitance coefficient C is the mean of Wχ. A random walk starts uniformly on a Gaussian surface of area A, stepping a distance R in a uniformly random direction at angle θ to the outward normal. The weight is W = −3εA·cosθ/R; χ is 1 if the walk ends on a given conductor, otherwise 0. For constant R, B² = E[W²] = 3ε²A²/R². The centred score is W(χ−lam), with lam constant; ps = E[W²χ]/B² is the W²-weighted probability of ending on that conductor.

For concentric spheres, a and b are the inner and outer radii, and |C| = 4πεab/(b−a).

For a rectangular wire of length Ls, width ws and thickness ts, a instead denotes the wire's surface area; the Gaussian surface lies at distance ds from the wire, and R = ds.
-/

open Real

namespace RandomWalkEstimationOfCapacitanceSecond

/-- The second moment of the centred score in units of B², ps·(1 − lam)² + (1 − ps)·lam², equals ps·(1 − ps) + (lam − ps)². -/
theorem centred_second_moment_completed_square (lam ps : ℝ) :
    ps * (1 - lam) ^ 2 + (1 - ps) * lam ^ 2 = ps * (1 - ps) + (lam - ps) ^ 2 := by
  ring

/-- For lam = 1/2, the second moment of the centred score in units of B², ps·(1 − ps) + (1/2 − ps)², equals 1/4 whatever the value of ps. -/
theorem centred_second_moment_at_half_eq_quarter (ps : ℝ) :
    ps * (1 - ps) + (1 / 2 - ps) ^ 2 = 1 / 4 := by
  ring

/-- For concentric spheres with a midway Gaussian sphere of radius g = (a + b)/2 and first step R = (b − a)/2, the ratio B²/C², written with ε cancelled, equals 12g⁴/(ab)². -/
theorem concentric_spheres_midway_second_moment_ratio (a b : ℝ) (ha : 0 < a) (hb : 0 < b) (hne : (4 * π * a * b / (b - a)) ^ 2 ≠ 0)
    (hne1 : ((b - a) / 2) ^ 2 ≠ 0) (hne2 : b - a ≠ 0) :
    3 * (4 * π * ((a + b) / 2) ^ 2) ^ 2 / ((b - a) / 2) ^ 2 / (4 * π * a * b / (b - a)) ^ 2 = 12 * ((a + b) / 2) ^ 4 / (a * b) ^ 2 := by
  field_simp
  ring

/-- For the Gaussian surface of area A = a + 2π·ds·(Ls + ws + ts) + 4π·ds² around a rectangular wire of surface area a, the derivative of A/ds with respect to ds is 4π − a/ds². -/
theorem deriv_gaussian_area_over_distance (a ds Ls ws ts : ℝ) (ha : 0 < a) (hds : 0 < ds) (hLs : 0 < Ls) (hws : 0 < ws)
    (hts : 0 < ts) :
    deriv (fun ds ↦ (a + 2 * π * ds * (Ls + ws + ts) + 4 * π * ds ^ 2) / ds) ds = 4 * π - a / ds ^ 2 := by
  have hder : HasDerivAt (fun ds ↦ (a + 2 * π * ds * (Ls + ws + ts) + 4 * π * ds ^ 2) / ds) _ ds :=
    (((((hasDerivAt_id' _).const_mul (2 * π)).mul_const (Ls + ws + ts)).const_add a).fun_add (((hasDerivAt_id' _).fun_pow 2).const_mul (4 * π))).fun_div (hasDerivAt_id' _) (by positivity)
  rw [hder.deriv]
  field_simp
  ring

end RandomWalkEstimationOfCapacitanceSecond
